import Mathlib

/-!
# Mass term of a four-band model of Bi₂Se₃ at selected momenta

Bi₂Se₃ is modelled on a rhombohedral lattice with primitive vectors t₁, t₂, t₃. Each has z component c/3, where c is the height of the hexagonal cell. A momentum k is specified by the phases xⱼ = k·tⱼ. The four-band Hamiltonian is H = m τz + λ τx Σⱼ σⱼ sin xⱼ, with orbital Pauli matrices τ, spin Pauli matrices σ and coupling λ. Its mass term is

m = −ms + 2·us·(3 − cos x₁ − cos x₂ − cos x₃) + 2·ws·(3 − cos(x₁ − x₂) − cos(x₂ − x₃) − cos(x₁ − x₃)).

The parameters ms, us and ws are positive energies: ms is half the level splitting at k = 0, while us and ws set the momentum dependence of m. Each theorem evaluates m at one momentum.
-/

open Real

namespace MassTermOfAFourBand

/-- At Γ, where the phases are (0, 0, 0), the mass term equals −ms. -/
theorem mass_at_gamma_point (ms us ws : ℝ) (hms : 0 < ms) (hus : 0 < us) (hws : 0 < ws) :
    (-ms) + 2 * us * (3 - cos 0 - cos 0 - cos 0) + 2 * ws * (3 - cos (0 - 0) - cos (0 - 0) - cos (0 - 0)) = -ms := by
  norm_num

/-- At k = (π/c)ẑ, where all three phases are π/3, the mass term equals −ms + 3·us. -/
theorem mass_at_kz_pi_over_c (ms us ws : ℝ) (hms : 0 < ms) (hus : 0 < us) (hws : 0 < ws) :
    (-ms) + 2 * us * (3 - cos (π / 3) - cos (π / 3) - cos (π / 3)) + 2 * ws * (3 - cos (π / 3 - π / 3) - cos (π / 3 - π / 3) - cos (π / 3 - π / 3)) = (-ms) + 3 * us := by
  simp
  ring

/-- At the L point with phases (π, 0, 0), the mass term equals −ms + 4·us + 8·ws. -/
theorem mass_at_l_point (ms us ws : ℝ) (hms : 0 < ms) (hus : 0 < us) (hws : 0 < ws) :
    (-ms) + 2 * us * (3 - cos π - cos 0 - cos 0) + 2 * ws * (3 - cos (π - 0) - cos (0 - 0) - cos (π - 0)) = (-ms) + 4 * us + 8 * ws := by
  simp
  ring

/-- At the F point with phases (π, π, 0), the mass term equals −ms + 8·us + 8·ws. -/
theorem mass_at_f_point (ms us ws : ℝ) (hms : 0 < ms) (hus : 0 < us) (hws : 0 < ws) :
    (-ms) + 2 * us * (3 - cos π - cos π - cos 0) + 2 * ws * (3 - cos (π - π) - cos (π - 0) - cos (π - 0)) = (-ms) + 8 * us + 8 * ws := by
  simp
  ring

/-- At the Z point k = (3π/c)ẑ, where all three phases are π, the mass term equals −ms + 12·us. -/
theorem mass_at_z_point (ms us ws : ℝ) (hms : 0 < ms) (hus : 0 < us) (hws : 0 < ws) :
    (-ms) + 2 * us * (3 - cos π - cos π - cos π) + 2 * ws * (3 - cos (π - π) - cos (π - π) - cos (π - π)) = (-ms) + 12 * us := by
  simp
  ring

end MassTermOfAFourBand
